import Mathlib

/-!
# Radial Dirac identities for an electron inside a finite nucleus

Inside a finite nucleus, an electron of energy E (rest energy excluded) in a central potential energy V(r) obeys the radial Dirac equations P′ = −κP/r + BQ/c and Q′ = κQ/r − AP/c, in atomic units. Here r is the radius, cl the speed of light c, kap the angular quantum number κ, Ab is A = E−V, Bb is B = 2c²+E−V, and ep is E−V(0). Pa and Qa are the large and small radial components P and Q in V. Pb and Qb are those in the shifted potential V−dV at the same E and κ. The numbers dPa, dQa, dPb, dQb stand for their derivatives with respect to r. The nuclear Fermi density is proportional to 1/(1+ww·exp(x)), where x = r/a, ww = exp(−R/a), R is the half-density radius and a the diffuseness.
-/

open Real

namespace RadialDiracIdentitiesForAnElectron

/-- For ww > 0, the derivative of the Fermi profile 1/(1 + ww·exp(x)) with respect to x = r/a at the centre of the nucleus is −ww/(1 + ww)². -/
theorem fermi_profile_slope_at_origin (ww : ℝ) (hww : 0 < ww) :
    deriv (fun x ↦ 1 / (1 + ww * exp x)) 0 = (-ww) / (1 + ww) ^ 2 := by
  have hder : HasDerivAt (fun x ↦ 1 / (1 + ww * exp x)) _ 0 :=
    (hasDerivAt_const _ 1).fun_div (((hasDerivAt_id' _).exp.const_mul ww).const_add 1) (by positivity)
  rw [hder.deriv]
  norm_num

/-- If (Pa, Qa) and (Pb, Qb) satisfy the radial Dirac equations in V and V − dV at a radius r, the product-rule expression for the derivative of Pb·Qa − Qb·Pa equals dV·(Pb·Pa + Qb·Qa)/cl. The quantities r, cl, Pa, Pb, Ab and Bb are taken positive. -/
theorem dirac_wronskian_derivative_for_shifted_potential (r cl Pa Pb Ab Bb Qa Qb dV kap dPa dPb dQa dQb : ℝ) (hr : 0 < r) (hcl : 0 < cl)
    (hPa : 0 < Pa) (hPb : 0 < Pb) (hAb : 0 < Ab) (hBb : 0 < Bb)
    (edPa : dPa = (-kap) * Pa / r + Bb * Qa / cl)
    (edPb : dPb = (-kap) * Pb / r + (Bb + dV) * Qb / cl)
    (edQa : dQa = kap * Qa / r - Ab * Pa / cl)
    (edQb : dQb = kap * Qb / r - (Ab + dV) * Pb / cl) :
    dPb * Qa + Pb * dQa - dQb * Pa - Qb * dPa = dV * (Pb * Pa + Qb * Qa) / cl := by
  subst edQb edQa edPb edPa
  ring

/-- If (Pa, Qa) satisfies the radial Dirac equations at a radius r, the product-rule expression for the derivative of Pa·Qa equals −(Ab·Pa² − Bb·Qa²)/cl. The quantities r, cl, Pa, Ab and Bb are taken positive. -/
theorem derivative_of_product_of_dirac_components (r cl Pa Ab Bb Qa kap dPa dQa : ℝ) (hr : 0 < r) (hcl : 0 < cl) (hPa : 0 < Pa)
    (hAb : 0 < Ab) (hBb : 0 < Bb) (edPa : dPa = (-kap) * Pa / r + Bb * Qa / cl)
    (edQa : dQa = kap * Qa / r - Ab * Pa / cl) :
    dPa * Qa + Pa * dQa = (-(Ab * Pa ^ 2 - Bb * Qa ^ 2)) / cl := by
  subst edQa edPa
  ring

/-- For κ = −2 and positive r, cl, Pa, Ab and Bb, the quotient-rule expression for the derivative of u = −Qa/Pa, with the radial Dirac equations inserted, equals −4u/r + Ab/cl + Bb·u²/cl. -/
theorem riccati_form_of_component_ratio_for_kappa_neg_two (r cl Pa Ab Bb Qa : ℝ) (hr : 0 < r) (hcl : 0 < cl) (hPa : 0 < Pa) (hAb : 0 < Ab)
    (hBb : 0 < Bb) :
    (-(((-2) * Qa / r - Ab * Pa / cl) * Pa - Qa * ((-(-2)) * Pa / r + Bb * Qa / cl))) / Pa ^ 2 = (-4) * ((-Qa) / Pa) / r + Ab / cl + Bb * (Qa / Pa) ^ 2 / cl := by
  field_simp
  ring

/-- For positive r, cl and ep, the slope expression −4u/r + A/cl + B·u²/cl at u = 1/3, with A and B set to their central values ep and 2cl² + ep, equals 4/(3r) times [r·(10·ep + 2cl²)/(12·cl) − 1]. -/
theorem riccati_slope_at_one_third_factored (r cl ep : ℝ) (hr : 0 < r) (hcl : 0 < cl) (hep : 0 < ep) :
    (-4) / (3 * r) + ep / cl + (2 * cl ^ 2 + ep) / (9 * cl) = 4 / (3 * r) * (r * (10 * ep + 2 * cl ^ 2) / (12 * cl) - 1) := by
  field_simp
  ring

end RadialDiracIdentitiesForAnElectron
